import Mathlib

/-!
# Fourier modes of a heat pulse obeying the telegraph equation

A plane heat pulse is deposited at x = 0 in an unbounded crystal such as NaF, with zero initial heat flux. In a linear phonon model with momentum relaxation time τ and diffusivity D, the normalized temperature rise u(x,t) obeys τ ∂²u/∂t² + ∂u/∂t = D ∂²u/∂x², with u(x,0) = δ(x) and ∂u/∂t = 0 at t = 0. The damping rate is a = 1/(2τ), and the second-sound speed is v = √(D/τ). The spatial Fourier transform of u at wavenumber k is taken as given:

û(k,t) = exp(−at)[cosh(γt) + a sinh(γt)/γ], with γ² = a² − v²k².

In the theorems, t is time, aa is a, gam is γ, and uh is û(k,t). Derivatives are with respect to t. Both aa and gam are positive real numbers, which corresponds to modes with |k| < a/v.
-/

open Real

namespace FourierModesOfAHeatPulse

/-- The Fourier mode exp(−at)[cosh(γt) + a sinh(γt)/γ] equals 1 at t = 0. -/
theorem fourier_mode_initial_value_eq_one (aa gam : ℝ) (haa : 0 < aa) (hgam : 0 < gam) :
    exp ((-aa) * 0) * (cosh (gam * 0) + aa * sinh (gam * 0) / gam) = 1 := by
  norm_num

/-- The time derivative of the Fourier mode exp(−at)[cosh(γt) + a sinh(γt)/γ] vanishes at t = 0. -/
theorem fourier_mode_initial_time_derivative_eq_zero (aa gam : ℝ) (haa : 0 < aa) (hgam : 0 < gam) :
    deriv (fun t ↦ exp ((-aa) * t) * (cosh (gam * t) + aa * sinh (gam * t) / gam)) 0 = 0 := by
  have hder : HasDerivAt (fun t ↦ exp ((-aa) * t) * (cosh (gam * t) + aa * sinh (gam * t) / gam)) _ 0 :=
    ((hasDerivAt_id' _).const_mul (-aa)).exp.fun_mul (((hasDerivAt_id' _).const_mul gam).cosh.fun_add ((((hasDerivAt_id' _).const_mul gam).sinh.const_mul aa).div_const gam))
  rw [hder.deriv]
  simp only [Real.sinh_eq, Real.cosh_eq, Real.tanh_eq_sinh_div_cosh]
  field_simp
  ring

/-- For t > 0, the Fourier mode can be written as û = exp(−at)(∂/∂t + a)[sinh(γt)/γ]. -/
theorem fourier_mode_eq_damped_operator_on_sinh (t aa gam uh : ℝ) (ht : 0 < t) (haa : 0 < aa) (hgam : 0 < gam)
    (euh : uh = exp ((-aa) * t) * (cosh (gam * t) + aa * sinh (gam * t) / gam)) :
    exp ((-aa) * t) * (deriv (fun t ↦ sinh (gam * t) / gam) t + aa * sinh (gam * t) / gam) = uh := by
  subst euh
  have hder : HasDerivAt (fun t ↦ sinh (gam * t) / gam) _ t :=
    ((hasDerivAt_id' _).const_mul gam).sinh.div_const gam
  rw [hder.deriv]
  field_simp

end FourierModesOfAHeatPulse
